import Mathlib

/-!
# Early-time exponential tail of tracer hydrogen moving by release and retrapping

Tracer hydrogen in a model amorphous silicon film starts bound, with concentration C₀ at depths x<0 and zero at x>0. Atoms are released at constant rate nv (ν), move with diffusivity D and are retrapped after mean time ta (τ). Lv is the length L=√(Dτ), and tv is the time t.

The following expressions are taken as given. For τ≪t≪1/ν, in units of C₀, the mobile concentration is ντ(1−exp(x/L)/2) for x<0 and msR = ντ·exp(−x/L)/2 for x>0, where the total (bound plus mobile) concentration is νt·exp(−x/L)/2. For x>0, the total concentration's Laplace transform in time, with variable s, is νC₀·exp(−qx)/[2s(s+ν)], where (qL)² = (1+sτ(1+ν/s))/(1+ν/s).

Further, u=x/L, av=ν/s and bv=sτ, and ep is an expansion parameter multiplying both av and bv.
-/

open Real

namespace EarlyTimeExponentialTailOfTracer

/-- The x>0 and x<0 branches of the early-time mobile tracer profile have the same value at the interface x=0. -/
theorem mobile_profile_branches_agree_at_interface (nv ta Lv : ℝ) (hnv : 0 < nv) (hta : 0 < ta) (hLv : 0 < Lv) :
    nv * ta * exp ((-0) / Lv) / 2 = nv * ta * (1 - exp (0 / Lv) / 2) := by
  simp
  ring

/-- The two branches of the early-time mobile tracer profile have the same derivative with respect to depth at x=0. -/
theorem mobile_profile_slopes_agree_at_interface (nv ta Lv : ℝ) (hnv : 0 < nv) (hta : 0 < ta) (hLv : 0 < Lv) :
    deriv (fun x ↦ nv * ta * exp ((-x) / Lv) / 2) 0 = deriv (fun x ↦ nv * ta * (1 - exp (x / Lv) / 2)) 0 := by
  have hder1 : HasDerivAt (fun x ↦ nv * ta * exp ((-x) / Lv) / 2) _ 0 :=
    (((hasDerivAt_id' _).fun_neg.div_const Lv).exp.const_mul (nv * ta)).div_const 2
  have hder2 : HasDerivAt (fun x ↦ nv * ta * (1 - exp (x / Lv) / 2)) _ 0 :=
    ((((hasDerivAt_id' _).div_const Lv).exp.div_const 2).const_sub 1).const_mul (nv * ta)
  rw [hder1.deriv, hder2.deriv]
  ring

/-- In the early-time exponential tail at x>0, the ratio of mobile to total tracer concentration is τ/t. -/
theorem mobile_fraction_in_tail_eq_free_time_over_time (x nv tv ta Lv msR : ℝ) (hx : 0 < x) (hnv : 0 < nv) (htv : 0 < tv) (hta : 0 < ta)
    (hLv : 0 < Lv) (emsR : msR = nv * ta * exp ((-x) / Lv) / 2) :
    msR / (nv * tv * exp ((-x) / Lv) / 2) = ta / tv := by
  subst emsR
  field_simp

/-- With ν/s and sτ both scaled by ep, the factor exp(−u·qL)/(1+ν/s), which is the Laplace-transformed total concentration divided by νC₀/(2s²), has derivative exp(−u)·[(u−2)ν/(2s) − u·sτ/2] with respect to ep at ep=0. -/
theorem laplace_profile_first_order_coefficient (u av bv : ℝ) (hu : 0 < u) (hav : 0 < av) (hbv : 0 < bv) (hne : 1 + 0 * av ≠ 0) :
    deriv (fun ep ↦ exp ((-u) * √((1 + ep * bv * (1 + ep * av)) / (1 + ep * av))) / (1 + ep * av)) 0 = exp (-u) * ((u - 2) * av / 2 - u * bv / 2) := by
  have hder : HasDerivAt (fun ep ↦ exp ((-u) * √((1 + ep * bv * (1 + ep * av)) / (1 + ep * av))) / (1 + ep * av)) _ 0 :=
    (((((((hasDerivAt_id' _).mul_const bv).fun_mul (((hasDerivAt_id' _).mul_const av).const_add 1)).const_add 1).fun_div (((hasDerivAt_id' _).mul_const av).const_add 1) (by positivity)).sqrt (by positivity)).const_mul (-u)).exp.fun_div (((hasDerivAt_id' _).mul_const av).const_add 1) (by positivity)
  rw [hder.deriv]
  simp
  ring

end EarlyTimeExponentialTailOfTracer
